import Mathlib

/-!
# Stress and void growth in a confined, blocked metal line

A metal line in a cavity, both linearly elastic, is cooled by dTs below its stress-free temperature. No current flows. Atoms diffuse from a stress-free void at one end into the line, whose far end is blocked. Strains are treated to first order.

Kms is the metal's bulk modulus, Kws the cavity's stiffness against volume change, and ams and aws their respective linear expansion coefficients. th is the added atomic volume per unit volume, sgsym the mean normal stress (positive in tension), and Bsym and Bs both denote the effective modulus.

Ls is the line's length, ks the stress diffusivity, t the time since cooling, and taus the longest relaxation time. The void length (void volume per cross-section) divided by the initial stress is Ls/Bs plus a series over modes with odd number 2n+1, n = 0, 1, 2, …; this series is taken as given.
-/

open Real

namespace StressAndVoidGrowthInA

/-- With the effective modulus given by 1/Bsym = 1/Kms + 1/Kws, the stress sgsym = 3·Bsym·(ams − aws)·dTs − Bsym·th makes the volume strain of the metal (elastic, added-atom and thermal parts) equal to that of the cavity (elastic and thermal parts). -/
theorem stress_formula_equates_metal_and_cavity_volume_strains (Kms Kws th ams aws dTs Bsym sgsym : ℝ) (hKms : 0 < Kms) (hKws : 0 < Kws) (hth : 0 < th)
    (hams : 0 < ams) (haws : 0 < aws) (hdTs : 0 < dTs)
    (eBsym : Bsym = 1 / (1 / Kms + 1 / Kws))
    (esgsym : sgsym = 3 * Bsym * (ams - aws) * dTs - Bsym * th) :
    sgsym / Kms + th - 3 * ams * dTs = (-sgsym) / Kws - 3 * aws * dTs := by
  subst esgsym eBsym
  field_simp
  ring

/-- With taus = 4·Ls²/(π²·ks), the term of mode 2n+1 in the void length per unit initial stress, −(Ls/Bs)·8/(π²·(2n+1)²)·exp(−(2n+1)²·t/taus), has the time derivative (2·ks/(Bs·Ls))·exp(−(2n+1)²·t/taus). -/
theorem time_derivative_of_void_length_mode_term (t Ls ks Bs n taus : ℝ) (ht : 0 < t) (hLs : 0 < Ls) (hks : 0 < ks) (hBs : 0 < Bs)
    (hne : π ^ 2 * (2 * n + 1) ^ 2 ≠ 0) (etaus : taus = 4 * Ls ^ 2 / (π ^ 2 * ks)) :
    deriv (fun t ↦ (-Ls) / Bs * 8 / (π ^ 2 * (2 * n + 1) ^ 2) * exp ((-(2 * n + 1) ^ 2) * t / (4 * Ls ^ 2 / (π ^ 2 * ks)))) t = 2 * ks / (Bs * Ls) * exp ((-(2 * n + 1) ^ 2) * t / taus) := by
  subst etaus
  have hder : HasDerivAt (fun t ↦ (-Ls) / Bs * 8 / (π ^ 2 * (2 * n + 1) ^ 2) * exp ((-(2 * n + 1) ^ 2) * t / (4 * Ls ^ 2 / (π ^ 2 * ks)))) _ t :=
    (((hasDerivAt_id' _).const_mul (-(2 * n + 1) ^ 2)).div_const (4 * Ls ^ 2 / (π ^ 2 * ks))).exp.const_mul ((-Ls) / Bs * 8 / (π ^ 2 * (2 * n + 1) ^ 2))
  rw [hder.deriv]
  grind

end StressAndVoidGrowthInA
